import Mathlib

/-!
# Segregation of a metal between a silicon wafer and a getter layer at finite occupancy

A dissolved metal is in equilibrium between a silicon wafer and a getter layer at temperature T. Its atoms are neutral and independent; each region has many equivalent sites, each holding at most one atom.

x is the wafer's fraction of occupied sites. Kx = exp((g₁ − g₂)/(k_B·T)), where g₁ and g₂ are the free energies of solution per atom in wafer and layer, excluding configurational entropy. Equal chemical potentials give the layer occupancy θ₂ = Kx·x/(1 + (Kx − 1)·x).

The segregation coefficient k is the layer's metal concentration divided by the wafer's. With k₀ its dilute limit, k/k₀ = (1 − θ₂)/(1 − x).

Aa and Ab are the numbers of sites per unit area in wafer and layer, and q is the dose, the total number of metal atoms per unit area. The metal balance reads Aa·x + Ab·θ₂ = q.
-/

open Real

namespace SegregationOfAMetalBetweenA

/-- The layer occupancy θ₂ = Kx·x/(1 + (Kx − 1)·x) satisfies θ₂/(1 − θ₂) = Kx·x/(1 − x): the ratio of occupied to empty sites in the layer is Kx times that in the wafer. -/
theorem layer_occupancy_satisfies_equilibrium_relation (x Kx : ℝ) (hx : 0 < x) (hKx : 0 < Kx) (hne : 1 - Kx * x / (1 + (Kx - 1) * x) ≠ 0)
    (hne1 : 1 + (Kx - 1) * x ≠ 0) (hne2 : 1 - x ≠ 0) :
    Kx * x / (1 + (Kx - 1) * x) / (1 - Kx * x / (1 + (Kx - 1) * x)) = Kx * x / (1 - x) := by
  grind

/-- The ratio (1 − θ₂)/(1 − x) of the fractions of empty sites in layer and wafer, which is k/k₀, equals 1/(1 + (Kx − 1)·x). -/
theorem empty_site_fraction_ratio_in_terms_of_wafer_occupancy (x Kx : ℝ) (hx : 0 < x) (hKx : 0 < Kx) (hne : 1 - x ≠ 0) (hne1 : 1 + (Kx - 1) * x ≠ 0) :
    (1 - Kx * x / (1 + (Kx - 1) * x)) / (1 - x) = 1 / (1 + (Kx - 1) * x) := by
  grind

/-- The relative deviation from the dilute limit, 1 − k/k₀ = 1 − 1/(1 + (Kx − 1)·x), equals (1 − 1/Kx) times the layer occupancy θ₂. -/
theorem deviation_from_dilute_limit_proportional_to_layer_occupancy (x Kx : ℝ) (hx : 0 < x) (hKx : 0 < Kx) (hne : 1 + (Kx - 1) * x ≠ 0) :
    1 - 1 / (1 + (Kx - 1) * x) = (1 - 1 / Kx) * Kx * x / (1 + (Kx - 1) * x) := by
  field_simp
  ring

/-- The residual Aa·x + Ab·θ₂ − q of the metal balance, multiplied by 1 + (Kx − 1)·x, equals Aa·(Kx − 1)·x² + b·x − q, where b = Aa + Kx·Ab − (Kx − 1)·q. -/
theorem metal_balance_as_quadratic_in_wafer_occupancy (x Kx Aa Ab q : ℝ) (hx : 0 < x) (hKx : 0 < Kx) (hAa : 0 < Aa) (hAb : 0 < Ab) (hq : 0 < q)
    (hne : 1 + (Kx - 1) * x ≠ 0) :
    (Aa * x + Ab * Kx * x / (1 + (Kx - 1) * x) - q) * (1 + (Kx - 1) * x) = Aa * (Kx - 1) * x ^ 2 + (Aa + Kx * Ab - (Kx - 1) * q) * x - q := by
  grind

end SegregationOfAMetalBetweenA
